import Mathlib

/-!
# Length variance of nanowires with common and spread starting times

Nanowires grow independently from length zero, one layer per attachment event. A wire of s layers grows at the rate k(a + s), with constants k and a that are positive and equal for all wires. The term ka is collection from the substrate, and ks is collection in proportion to length. For a common start at time zero, y = kt is the dimensionless growth time.

For spread starts, a wire starts at a random time τ with mean τ̄, independently of the later attachment events, and all starts precede the observation at time t. Then gg = exp(k(t − τ̄)), while c1 and c2 are the averages of exp(−k(τ − τ̄)) and exp(−2k(τ − τ̄)) over the starting times. The mean length of the array is M = a(gg·c1 − 1).
-/

open Real

namespace LengthVarianceOfNanowiresWithCommon

/-- For a common start, the length variance v = a·exp(y)·(exp(y) − 1) satisfies dv/dy = 2v + a + m, where m = a(exp(y) − 1) is the mean length. -/
theorem common_start_variance_satisfies_growth_equation (a y : ℝ) (ha : 0 < a) (hy : 0 < y) :
    deriv (fun y ↦ a * exp y * (exp y - 1)) y = 2 * a * exp y * (exp y - 1) + a + a * (exp y - 1) := by
  have hder : HasDerivAt (fun y ↦ a * exp y * (exp y - 1)) _ y :=
    ((hasDerivAt_id' _).exp.const_mul a).fun_mul ((hasDerivAt_id' _).exp.sub_const 1)
  rw [hder.deriv]
  ring

/-- The average conditional variance plus the variance of the conditional mean length equals the Polya variance M(1 + M/a) plus the correction (1 + 1/a)(a + M)²q. Here q = c2/c1² − 1 is the squared relative spread of the growth factor exp(k(t − τ)) over the starting times. -/
theorem spread_start_variance_eq_polya_variance_add_correction (a gg c1 c2 : ℝ) (ha : 0 < a) (hgg : 0 < gg) (hc1 : 0 < c1) (hc2 : 0 < c2) :
    a * (gg ^ 2 * c2 - gg * c1) + a ^ 2 * gg ^ 2 * (c2 - c1 ^ 2) = a * (gg * c1 - 1) * gg * c1 + (1 + 1 / a) * (a + a * (gg * c1 - 1)) ^ 2 * (c2 / c1 ^ 2 - 1) := by
  field_simp
  ring

end LengthVarianceOfNanowiresWithCommon
